import Mathlib

/-!
# Spherical Bessel derivative identities for the Fermi hole of the uniform electron gas

In the spin-unpolarised uniform electron gas, described by a single Slater determinant of plane waves, the Fermi hole at distance u from an electron is −9ρₛ[j₁(y)/y]². Here ρₛ is the density of one spin, k_F is the Fermi wave number, and y = k_F·u is the dimensionless distance, with y > 0 in the theorems. The symbols b0 and b1 stand for the values of the spherical Bessel functions j₀(y) = sin y / y and j₁(y) = (sin y − y cos y)/y². The fraction of the hole within a given distance is proportional to the integral of j₁² up to that distance, and the fraction of the exchange energy is proportional to the integral of j₁²/y. The theorems give the derivatives with respect to y that are used to evaluate these two integrals.
-/

open Real

namespace SphericalBesselDerivativeIdentitiesForThe

/-- For y > 0, the derivative of the spherical Bessel function j₀(y) is −j₁(y). -/
theorem deriv_j0_eq_neg_j1 (y b1 : ℝ) (hy : 0 < y) (eb1 : b1 = (sin y - y * cos y) / y ^ 2) :
    deriv (fun y ↦ sin y / y) y = -b1 := by
  subst eb1
  have hder : HasDerivAt (fun y ↦ sin y / y) _ y :=
    (hasDerivAt_id' _).sin.fun_div (hasDerivAt_id' _) (by positivity)
  rw [hder.deriv]
  ring

/-- For y > 0, the derivative of the spherical Bessel function j₁(y) is j₀(y) − 2j₁(y)/y. -/
theorem deriv_j1_eq_j0_sub_two_j1_div_y (y b0 b1 : ℝ) (hy : 0 < y) (eb0 : b0 = sin y / y)
    (eb1 : b1 = (sin y - y * cos y) / y ^ 2) :
    deriv (fun y ↦ (sin y - y * cos y) / y ^ 2) y = b0 - 2 * b1 / y := by
  subst eb1 eb0
  have hder : HasDerivAt (fun y ↦ (sin y - y * cos y) / y ^ 2) _ y :=
    ((hasDerivAt_id' _).sin.fun_sub ((hasDerivAt_id' _).fun_mul (hasDerivAt_id' _).cos)).fun_div ((hasDerivAt_id' _).fun_pow 2) (by positivity)
  rw [hder.deriv]
  field_simp
  ring

/-- For y > 0, the derivative of j₀(y)² + j₁(y)² is −4j₁(y)²/y, that is, −4 times the radial integrand j₁(y)²/y of the exchange energy. -/
theorem deriv_j0_sq_add_j1_sq (y b1 : ℝ) (hy : 0 < y) (eb1 : b1 = (sin y - y * cos y) / y ^ 2) :
    deriv (fun y ↦ (sin y / y) ^ 2 + ((sin y - y * cos y) / y ^ 2) ^ 2) y = (-4) * b1 ^ 2 / y := by
  subst eb1
  have hder : HasDerivAt (fun y ↦ (sin y / y) ^ 2 + ((sin y - y * cos y) / y ^ 2) ^ 2) _ y :=
    (((hasDerivAt_id' _).sin.fun_div (hasDerivAt_id' _) (by positivity)).fun_pow 2).fun_add ((((hasDerivAt_id' _).sin.fun_sub ((hasDerivAt_id' _).fun_mul (hasDerivAt_id' _).cos)).fun_div ((hasDerivAt_id' _).fun_pow 2) (by positivity)).fun_pow 2)
  rw [hder.deriv]
  grind

/-- For y > 0, the derivative of y·[j₀(y)² + j₁(y)²] is j₀(y)² − 3j₁(y)². -/
theorem deriv_y_mul_sum_of_j0_sq_and_j1_sq (y b0 b1 : ℝ) (hy : 0 < y) (eb0 : b0 = sin y / y)
    (eb1 : b1 = (sin y - y * cos y) / y ^ 2) :
    deriv (fun y ↦ y * ((sin y / y) ^ 2 + ((sin y - y * cos y) / y ^ 2) ^ 2)) y = b0 ^ 2 - 3 * b1 ^ 2 := by
  subst eb1 eb0
  have hder : HasDerivAt (fun y ↦ y * ((sin y / y) ^ 2 + ((sin y - y * cos y) / y ^ 2) ^ 2)) _ y :=
    (hasDerivAt_id' _).fun_mul ((((hasDerivAt_id' _).sin.fun_div (hasDerivAt_id' _) (by positivity)).fun_pow 2).fun_add ((((hasDerivAt_id' _).sin.fun_sub ((hasDerivAt_id' _).fun_mul (hasDerivAt_id' _).cos)).fun_div ((hasDerivAt_id' _).fun_pow 2) (by positivity)).fun_pow 2))
  rw [hder.deriv]
  grind

end SphericalBesselDerivativeIdentitiesForThe
